import Mathlib

/-!
# Two electrons in a scaled 1s orbital: the total energy is 2ε − J, not 2ε

Two nonrelativistic electrons move around a fixed point nucleus of charge Z (Z=1 for H⁻), in atomic units. They form a spin singlet in one normalized 1s orbital proportional to exp(−z·r). The exponent is z (called a in the scaling theorem); lam is a factor multiplying it.

The theorems are algebraic identities between the following expectation values, taken as given. Each electron has kinetic plus nuclear-attraction energy ⟨h⟩=z²/2−Z·z. An electron in a 1s orbital of exponent b has repulsion energy b−b³(b+2z)/(b+z)³ with the other's charge cloud; at b=z this is the repulsion J. The orbital energy is ε=⟨h⟩+J, the total kinetic energy T=z², the total Coulomb energy V=−2Z·z+J, and the total energy E=T+V=2ε−J. The self-consistent exponent is z=Z−5/16, which describes an orbital when Z>5/16. The one-electron atom has ground-state energy E₁=−Z²/2.
-/

open Real

namespace TwoElectronsInAScaledS

/-- When both 1s orbitals have the same exponent z, the expression for their repulsion energy reduces to J = 5z/8. -/
theorem repulsion_at_equal_exponents (z : ℝ) (hz : 0 < z) :
    z - z ^ 3 * (z + 2 * z) / (z + z) ^ 3 = 5 * z / 8 := by
  field_simp
  ring

/-- At the self-consistent exponent z = Z − 5/16, the orbital energy ε = z²/2 − Z·z + 5z/8 equals −(Z − 5/16)(Z − 15/16)/2. -/
theorem orbital_energy_at_self_consistent_exponent (Z : ℝ) (hZ : 0 < Z) :
    (Z - 5 / 16) ^ 2 / 2 - Z * (Z - 5 / 16) + 5 * (Z - 5 / 16) / 8 = (-(Z - 5 / 16)) * (Z - 15 / 16) / 2 := by
  ring

/-- Multiplying the orbital exponent a by lam gives the total energy lam²·T + lam·V, where T = a² and V = −2Z·a + 5a/8 are the kinetic and Coulomb energies at exponent a. -/
theorem total_energy_under_exponent_scaling (a Z lam : ℝ) (ha : 0 < a) (hZ : 0 < Z) (hlam : 0 < lam) :
    (lam * a) ^ 2 - 2 * Z * (lam * a) + 5 * (lam * a) / 8 = lam ^ 2 * a ^ 2 + lam * ((-2) * Z * a + 5 * a / 8) := by
  ring

/-- At the self-consistent exponent z = Z − 5/16, the kinetic and Coulomb energies satisfy the virial relation 2T + V = 0. -/
theorem virial_relation_at_self_consistent_exponent (Z : ℝ) (hZ : 0 < Z) :
    2 * (Z - 5 / 16) ^ 2 - 2 * Z * (Z - 5 / 16) + 5 * (Z - 5 / 16) / 8 = 0 := by
  ring

/-- At the self-consistent exponent z = Z − 5/16, 2ε + T = 5z/8. The sum of the two orbital energies thus differs from the virial value −T by the repulsion J. -/
theorem twice_orbital_energy_misses_virial_value_by_repulsion (Z : ℝ) (hZ : 0 < Z) :
    (-(Z - 5 / 16)) * (Z - 15 / 16) + (Z - 5 / 16) ^ 2 = 5 * (Z - 5 / 16) / 8 := by
  ring

/-- For any exponent z > 0, the total energy E = z² − 2Z·z + 5z/8 equals the square (z − Z + 5/16)² minus (Z − 5/16)². -/
theorem total_energy_as_completed_square (z Z : ℝ) (hz : 0 < z) (hZ : 0 < Z) :
    z ^ 2 - 2 * Z * z + 5 * z / 8 = (z - Z + 5 / 16) ^ 2 - (Z - 5 / 16) ^ 2 := by
  ring

/-- At the self-consistent exponent z = Z − 5/16, the total energy 2ε − J equals −(Z − 5/16)². -/
theorem total_energy_at_self_consistent_exponent (Z : ℝ) (hZ : 0 < Z) :
    2 * ((Z - 5 / 16) ^ 2 / 2 - Z * (Z - 5 / 16) + 5 * (Z - 5 / 16) / 8) - 5 * (Z - 5 / 16) / 8 = -(Z - 5 / 16) ^ 2 := by
  ring

/-- The energy ⟨h⟩ of a single electron in the 1s orbital of exponent z, minus the one-electron ground-state energy E₁, equals (Z − z)²/2. -/
theorem one_electron_relaxation_energy (z Z : ℝ) (hz : 0 < z) (hZ : 0 < Z) :
    z ^ 2 / 2 - Z * z + Z ^ 2 / 2 = (Z - z) ^ 2 / 2 := by
  ring

/-- At the self-consistent exponent z = Z − 5/16, the difference E − E₁ between the two-electron energy and the one-electron ground-state energy equals the orbital energy ε plus (5/16)²/2. -/
theorem gap_to_one_electron_atom_from_orbital_energy (Z : ℝ) (hZ : 0 < Z) :
    (-(Z - 5 / 16) ^ 2) + Z ^ 2 / 2 = (-(Z - 5 / 16)) * (Z - 15 / 16) / 2 + (5 / 16) ^ 2 / 2 := by
  ring

end TwoElectronsInAScaledS
